import Mathlib

/-!
# Depth and doping gradient of a diffused gallium junction in silicon

A thin predeposited dose Q of gallium per area diffuses into a silicon half-space with a uniform donor background N_B. The diffusivity D is constant, no gallium leaves through the surface, and each atom counts as one acceptor. After a drive-in of time t the net doping at depth x is N_s·exp(−x²/(4Dt)) − N_B, with surface concentration N_s = Q/√(πDt). It vanishes at the junction depth x_j.

In the theorems, g is the ratio N_s/N_B, th is the dimensionless drive-in time πDt·N_B²/Q², and ell is the logarithm ln(N_s/N_B). The symbols w and u are the distances of two points beyond the junction, on the n-side, in units of x_j/(2·ell). A local exponent is the derivative of a quantity's logarithm with respect to the logarithm of the varied parameter.
-/

open Real

namespace DepthAndDopingGradientOfA

/-- At fixed junction depth and background, the magnitude of the net doping gradient at the junction is proportional to ln g. Its local exponent in the surface concentration is 1/ln g. -/
theorem gradient_exponent_in_surface_concentration (g : ℝ) (hg : 0 < g) (hne : log g ≠ 0) :
    g * deriv (fun g ↦ log (log g)) g = 1 / log g := by
  have hder : HasDerivAt (fun g ↦ log (log g)) _ g :=
    ((hasDerivAt_id' _).log (by positivity)).log hne
  rw [hder.deriv]
  field_simp

/-- At fixed dose and background, the square of the junction depth is proportional to th·ln(1/th). Its local exponent in the drive-in time is 1 − 1/ln(1/th). -/
theorem squared_junction_depth_exponent_in_drive_in_time (th : ℝ) (hth : 0 < th) (hne : log (1 / th) ≠ 0) :
    th * deriv (fun th ↦ log (th * log (1 / th))) th = 1 - 1 / log (1 / th) := by
  have hder : HasDerivAt (fun th ↦ log (th * log (1 / th))) _ th :=
    ((hasDerivAt_id' _).fun_mul (((hasDerivAt_const _ 1).fun_div (hasDerivAt_id' _) (by positivity)).log (by positivity))).log (by positivity)
  rw [hder.deriv]
  field_simp
  ring

/-- For the net doping expanded to second order about the junction, the slope between two points on the n-side is −1 + (w + u)(1 − 1/(2·ell))/2, in units of the gradient magnitude at the junction. -/
theorem secant_slope_of_second_order_doping_profile (ell w u : ℝ) (hell : 0 < ell) (hw : 0 < w) (hu : 0 < u) (hne : w - u ≠ 0) :
    ((-w) + (1 / 2 - 1 / (4 * ell)) * w ^ 2 - ((-u) + (1 / 2 - 1 / (4 * ell)) * u ^ 2)) / (w - u) = (-1) + (w + u) * (1 - 1 / (2 * ell)) / 2 := by
  field_simp
  ring

end DepthAndDopingGradientOfA
